import Mathlib

/-!
# Phonon collisions and impact ionisation in a parabolic band

Carriers in a semiconductor gain energy from an electric field and collide with phonons of a single energy ħω. The band is parabolic and the matrix element does not depend on energy.

In the first theorem, u is the carrier's kinetic energy, d the mean energy loss per collision, and s the charge times the field times the mean free path, all positive. Here d and s do not depend on u, and the spread of individual losses is neglected.

In the second, nb is the mean phonon number per mode and y = ħω/E, with E the kinetic energy. The differentiated function is λ₀/λ, where λ is the mean free path and λ₀ its value at low temperature and E ≫ ħω.

In the third, y = ħω/Eᵢ, with Eᵢ the ionisation threshold. The function η = (y/2)(1 + ln(4/y)) is the leading reduction, for Eᵢ ≫ ħω, of the average of λ₀/λ over energies from 0 to Eᵢ, compared with equal final-state densities.
-/

open Real

namespace PhononCollisionsAndImpactIonisationIn

/-- The occupation probability per state exp(−3du/s²), as a function of the kinetic energy u, satisfies the condition that field-driven diffusion in energy and collision losses give zero net flux. -/
theorem exponential_occupation_has_zero_energy_flux (u d s : ℝ) (hu : 0 < u) (hd : 0 < d) (hs : 0 < s) :
    s ^ 2 / 3 * deriv (fun u ↦ exp ((-3) * d * u / s ^ 2)) u + d * exp ((-3) * d * u / s ^ 2) = 0 := by
  have hder : HasDerivAt (fun u ↦ exp ((-3) * d * u / s ^ 2)) _ u :=
    (((hasDerivAt_id' _).const_mul ((-3) * d)).div_const (s ^ 2)).exp
  rw [hder.deriv]
  field_simp
  ring

/-- The derivative of λ₀/λ with respect to y = ħω/E at y = 0 is −1/2, for every positive phonon number nb. -/
theorem inverse_mean_free_path_slope_independent_of_phonon_number (nb : ℝ) (hnb : 0 < nb) :
    deriv (fun y ↦ (nb + 1) * √(1 - y) + nb * √(1 + y)) 0 = (-1) / 2 := by
  have hder : HasDerivAt (fun y ↦ (nb + 1) * √(1 - y) + nb * √(1 + y)) _ 0 :=
    ((((hasDerivAt_id' _).const_sub 1).sqrt (by positivity)).const_mul (nb + 1)).fun_add ((((hasDerivAt_id' _).const_add 1).sqrt (by positivity)).const_mul nb)
  rw [hder.deriv]
  ring

/-- The derivative of the correction η with respect to y = ħω/Eᵢ is ln(4/y)/2, for every positive y. -/
theorem deriv_final_state_density_correction (y : ℝ) (hy : 0 < y) :
    deriv (fun y ↦ y / 2 * (1 + log (4 / y))) y = log (4 / y) / 2 := by
  have hder : HasDerivAt (fun y ↦ y / 2 * (1 + log (4 / y))) _ y :=
    ((hasDerivAt_id' _).div_const 2).fun_mul ((((hasDerivAt_const _ 4).fun_div (hasDerivAt_id' _) (by positivity)).log (by positivity)).const_add 1)
  rw [hder.deriv]
  field_simp
  ring

end PhononCollisionsAndImpactIonisationIn
